import Mathlib

/-!
# Noise floor and averaging in free-energy minimisation with stochastic forces

A harmonic free energy is minimised by moving centroids by a step size times a force reading with independent, identically distributed, zero-mean noise. A Hessian eigenmode has stiffness k and force-noise standard deviation s; kb is a second mode's stiffness. In the two-mode theorem, s instead denotes the covariance of the two modes' force noises. A constant step hh multiplies a mode's mean error by q = 1 − hh·k. For hh·k < 2 the error's variance tends to a stationary value, and k/2 times this value is the noise floor. From nn readings, the best linear unbiased estimate has variance s²/(k²·nn). For steps h₁/n at iteration n, zz = h₁·k. For the auxiliary quantum oscillator of the self-consistent harmonic approximation, with ħ and the mass set to 1, y is the force constant (the squared frequency) and tt is the thermal energy k_BT.
-/

open Real

namespace NoiseFloorAndAveragingInFree

/-- The value v = hh·s²/(k(2 − hh·k)) is a fixed point of the constant-step variance recursion v ↦ (1 − hh·k)²·v + hh²·s². -/
theorem stationary_variance_is_fixed_point (hh k s : ℝ) (hhh : 0 < hh) (hk : 0 < k) (hs : 0 < s) (hne : k * (2 - hh * k) ≠ 0) :
    (1 - hh * k) ^ 2 * hh * s ^ 2 / (k * (2 - hh * k)) + hh ^ 2 * s ^ 2 = hh * s ^ 2 / (k * (2 - hh * k)) := by
  grind

/-- With q = 1 − hh·k, the expression (k/2)·hh²·s²/(1 − q²) for the noise floor of one mode equals hh·s²/(2(2 − hh·k)). -/
theorem noise_floor_closed_form (hh k s : ℝ) (hhh : 0 < hh) (hk : 0 < k) (hs : 0 < s) (hne : 1 - (1 - hh * k) ^ 2 ≠ 0)
    (hne1 : 2 * (2 - hh * k) ≠ 0) :
    k / 2 * hh ^ 2 * s ^ 2 / (1 - (1 - hh * k) ^ 2) = hh * s ^ 2 / (2 * (2 - hh * k)) := by
  grind

/-- For two modes of stiffnesses k and kb whose force noises have covariance s > 0, the expression hh²·s/(1 − (1 − hh·k)(1 − hh·kb)) for the stationary covariance of their errors equals hh·s/(k + kb − hh·k·kb). -/
theorem two_mode_stationary_covariance_closed_form (hh k kb s : ℝ) (hhh : 0 < hh) (hk : 0 < k) (hkb : 0 < kb) (hs : 0 < s)
    (hne : 1 - (1 - hh * k) * (1 - hh * kb) ≠ 0) (hne1 : k + kb - hh * k * kb ≠ 0) :
    hh ^ 2 * s / (1 - (1 - hh * k) * (1 - hh * kb)) = hh * s / (k + kb - hh * k * kb) := by
  field_simp
  ring

/-- The noise floor hh·s²/(2(2 − hh·k)) of one mode, divided by the excess energy s²/(2k·nn) of the best linear unbiased estimate from nn readings, equals nn·hh·k/(2 − hh·k). -/
theorem ratio_of_noise_floor_to_optimal_excess_energy (hh k s nn : ℝ) (hhh : 0 < hh) (hk : 0 < k) (hs : 0 < s) (hnn : 0 < nn)
    (hne : 2 * (2 - hh * k) ≠ 0) (hne1 : 2 - hh * k ≠ 0) :
    hh * s ^ 2 / (2 * (2 - hh * k)) / (s ^ 2 / (2 * k * nn)) = nn * hh * k / (2 - hh * k) := by
  field_simp

/-- The factor zz²/(2zz − 1) equals 1 + (zz − 1)²/(2zz − 1). For steps h₁/n with zz > 1/2, this factor is the limiting ratio of the last iterate's mean-square error to the optimal variance. -/
theorem inverse_n_step_error_factor_eq_one_plus_excess (zz : ℝ) (hzz : 0 < zz) (hne : 2 * zz - 1 ≠ 0) :
    zz ^ 2 / (2 * zz - 1) = 1 + (zz - 1) ^ 2 / (2 * zz - 1) := by
  grind

/-- The stationary variance hh·s²/(k(2 − hh·k)) times the correlation factor (1 + q)/(1 − q), with q = 1 − hh·k, equals s²/k², which does not depend on the step hh. -/
theorem stationary_variance_times_correlation_factor_eq_s_sq_div_k_sq (hh k s : ℝ) (hhh : 0 < hh) (hk : 0 < k) (hs : 0 < s) (hne : 1 - (1 - hh * k) ≠ 0)
    (hne1 : k * (2 - hh * k) ≠ 0) :
    hh * s ^ 2 / (k * (2 - hh * k)) * (1 + (1 - hh * k)) / (1 - (1 - hh * k)) = s ^ 2 / k ^ 2 := by
  grind

/-- With q = 1 − hh·k, the correlation factor (1 + q)/(1 − q) of the constant-step iterates equals (2 − hh·k)/(hh·k). -/
theorem correlation_factor_closed_form (hh k : ℝ) (hhh : 0 < hh) (hk : 0 < k) (hne : 1 - (1 - hh * k) ≠ 0) :
    (1 + (1 - hh * k)) / (1 - (1 - hh * k)) = (2 - hh * k) / (hh * k) := by
  ring

/-- The derivative of the oscillator free energy tt·ln(2 sinh(√y/(2tt))) with respect to the force constant y is 1/(4√y·tanh(√y/(2tt))). This is half the oscillator's position variance coth(√y/(2tt))/(2√y). -/
theorem oscillator_free_energy_deriv_eq_half_position_variance (y tt : ℝ) (hy : 0 < y) (htt : 0 < tt) :
    deriv (fun y ↦ tt * log (2 * sinh (√y / (2 * tt)))) y = 1 / (4 * √y * tanh (√y / (2 * tt))) := by
  have hder : HasDerivAt (fun y ↦ tt * log (2 * sinh (√y / (2 * tt)))) _ y :=
    (((((hasDerivAt_id' _).sqrt (by positivity)).div_const (2 * tt)).sinh.const_mul 2).log (by positivity)).const_mul tt
  rw [hder.deriv]
  simp only [Real.sinh_eq, Real.cosh_eq, Real.tanh_eq_sinh_div_cosh]
  field_simp
  ring

end NoiseFloorAndAveragingInFree
